# For an orthogonal core projector P, eigenvectors of F − FP − PF at negative energy have no core component if F is non-positive on the core

Let $V$ be a complex inner product space, $F$ a linear map on $V$ that plays the part of the one-electron Fock operator, and $P$ the projector onto the core states. The range of $P$ is called the core, $P\psi$ is the core component of $\psi$, and the remainder $\psi-P\psi$ is its valence part. The operator studied here is that of the Huzinaga equation,

$$G = F - FP - PF .$$

The inner product $\langle x,y\rangle$ is conjugate-linear in $x$ and linear in $y$, and energies are real numbers. In Lean, $F$ and $P$ have the type `V →ₗ[ℂ] V`, `∘ₗ` is the operator product, and $G$ is `huzinaga F P`.

```lean
import Mathlib

open scoped InnerProductSpace

namespace CoreProjectedFock

noncomputable section

variable {V : Type*} [NormedAddCommGroup V] [InnerProductSpace ℂ V]

/-- The core-projected operator `G = F - F P - P F`. -/
def huzinaga (F P : V →ₗ[ℂ] V) : V →ₗ[ℂ] V := F - F ∘ₗ P - P ∘ₗ F
```

The space may have any dimension, but the maps act on all of it, so the domain of an unbounded Fock operator has to be dealt with separately. A finite basis set avoids that question. $F$ is also fixed: its dependence on the occupied orbitals in a self-consistent calculation is not modelled.

For such a fixed one-electron $F$, the result lets a valence calculation look for states below zero energy with $G$ and no explicit orthogonality constraint, provided that $F$ has no positive expectation value in the core. The hypotheses are taken below in the order in which they enter; the counter-examples that show their role are worked by hand.

## P is idempotent

The condition $P^2=P$, which is `hPP` in the code, says that projecting a state onto the core twice is the same as doing it once. It removes two terms from the core component of $G\psi$:

$$PG\psi = PF\psi - PFP\psi - P^2F\psi = -PFP\psi .$$

The valence part of $\psi$ has disappeared from the right-hand side, even if $F$ couples core and valence.

```lean
/-- For idempotent `P`, the core component of `G ψ` is `-P F P ψ`: it depends only on the
core component of `ψ`. -/
theorem core_component {F P : V →ₗ[ℂ] V} (hPP : ∀ x, P (P x) = P x) (ψ : V) :
    P (huzinaga F P ψ) = -P (F (P ψ)) := by
  simp only [huzinaga, LinearMap.sub_apply, LinearMap.comp_apply, map_sub, hPP]
  abel
```

The proof expands the definition, replaces `P (P x)` by `P x`, and lets `abel` cancel the two equal terms.

Without idempotence the main result fails in one dimension. Take $P=\tfrac14$ and $F=-1$. Then $G=-1+\tfrac14+\tfrac14=-\tfrac12$, so every nonzero $\psi$ is an eigenvector with negative eigenvalue, although $P\psi=\psi/4\neq0$.

## P is symmetric and E is real

`P.IsSymmetric` means $\langle Px,y\rangle=\langle x,Py\rangle$. Together with idempotence it makes $P$ an orthogonal projector, so that core and valence are orthogonal.

Let $G\psi=E\psi$. Applying $P$ and using the previous identity gives $PFP\psi=-E\,P\psi$. Hence

$$\langle P\psi,FP\psi\rangle=\langle P^2\psi,FP\psi\rangle=\langle P\psi,PFP\psi\rangle=-E\,\|P\psi\|^2 .$$

Symmetry is used in the middle step, where one $P$ moves to the other side of the inner product.

```lean
/-- Let `P` be an orthogonal projector and `G ψ = E ψ` with `E` real. Then the expectation value
of `F` in the core component of `ψ` is `-E` times the squared norm of that component. -/
theorem core_energy {F P : V →ₗ[ℂ] V} (hP : P.IsSymmetric) (hPP : ∀ x, P (P x) = P x)
    {E : ℝ} {ψ : V} (h : huzinaga F P ψ = (E : ℂ) • ψ) :
    ⟪P ψ, F (P ψ)⟫_ℂ = ((-E * ‖P ψ‖ ^ 2 : ℝ) : ℂ) := by
  have h1 : P (F (P ψ)) = -((E : ℂ) • P ψ) := by
    rw [← map_smul, ← h, core_component hPP, neg_neg]
  have hn : ⟪P ψ, P ψ⟫_ℂ = ((‖P ψ‖ : ℝ) : ℂ) ^ 2 := inner_self_eq_norm_sq_to_K _
  calc ⟪P ψ, F (P ψ)⟫_ℂ = ⟪P (P ψ), F (P ψ)⟫_ℂ := by rw [hPP]
    _ = ⟪P ψ, P (F (P ψ))⟫_ℂ := hP _ _
    _ = ((-E * ‖P ψ‖ ^ 2 : ℝ) : ℂ) := by
      rw [h1, inner_neg_right, inner_smul_right, hn]
      push_cast
      ring
```

Here `h1` is the projected eigenvalue equation, and the `calc` chain is the displayed line. The vector $\psi$ need not be normalised; for nonzero $P\psi$, the expectation value of $F$ in the normalised core component is $-E$. Hermiticity of $F$ is not assumed at this point. If $F$ is Hermitian, then so is $G$, and its eigenvalues are real anyway.

With an oblique projector the sign argument breaks down. In $\mathbb C^2$ take

$$P=\begin{pmatrix}1&1\\0&0\end{pmatrix},\qquad F=\begin{pmatrix}-1&2\\2&0\end{pmatrix},\qquad u=\begin{pmatrix}1\\0\end{pmatrix}.$$

$P$ is idempotent, $F$ is Hermitian, and $\langle u,Fu\rangle=-1$ on the core spanned by $u$. Yet $Gu=Fu-FPu-PFu=-PFu=-u$, so a core state is an eigenvector of $G$ with a negative eigenvalue.

## F is non-positive on the core, and E is negative

The hypothesis `hneg` says that $\operatorname{Re}\langle Px,FPx\rangle\le0$ for every $x$. Physically, no core state has an expectation value above the chosen zero of energy, as one expects of bound core electrons measured from the vacuum level. The choice of zero matters: replacing $F$ by $F+s$ changes $G$ by $s-2sP$, which is not a uniform shift.

If $G\psi=E\psi$ with $E<0$, the core-energy identity and the sign condition give $-E\|P\psi\|^2\le0$. Since $-E>0$, this forces $P\psi=0$. The terms of $G\psi$ that remain are

$$G\psi=F\psi-PF\psi=(1-P)F\psi ,$$

so $\psi$ solves the projected valence equation. Conversely, if $P\psi=0$ and $(1-P)F\psi=E\psi$, the same line gives $G\psi=E\psi$.

```lean
/-- Let `P` be an orthogonal projector and let `F` have non-positive expectation values on its
range. For `E < 0`, `ψ` solves `G ψ = E ψ` exactly when it has no core component and solves
the projected equation `(1 - P) F ψ = E ψ`. -/
theorem negative_eigenvector_iff {F P : V →ₗ[ℂ] V} (hP : P.IsSymmetric)
    (hPP : ∀ x, P (P x) = P x) (hneg : ∀ x, (⟪P x, F (P x)⟫_ℂ).re ≤ 0)
    {E : ℝ} (hE : E < 0) (ψ : V) :
    huzinaga F P ψ = (E : ℂ) • ψ ↔ P ψ = 0 ∧ F ψ - P (F ψ) = (E : ℂ) • ψ := by
  constructor
  · intro h
    -- the core energy would be positive if the core component were nonzero
    have h0 : P ψ = 0 := by
      have h1 := hneg ψ
      rw [core_energy hP hPP h, Complex.ofReal_re] at h1
      have h2 : ‖P ψ‖ ^ 2 ≤ 0 := by nlinarith
      exact norm_eq_zero.mp
        ((pow_eq_zero_iff two_ne_zero).mp (le_antisymm h2 (sq_nonneg _)))
    refine ⟨h0, ?_⟩
    rw [← h]
    simp [huzinaga, h0]
  · rintro ⟨h0, h1⟩
    rw [← h1]
    simp [huzinaga, h0]
```

The theorem is this equivalence, for each $E<0$ and each $\psi$; the zero vector is allowed and satisfies both sides. In the forward direction, `nlinarith` derives $\|P\psi\|^2\le0$, and the next lines turn that into `P ψ = 0`. In both directions, `simp` with `h0` reduces $G\psi$ to $(1-P)F\psi$. The converse uses neither sign condition.

Suppose instead that some nonzero core state $u$ satisfies $PFu=\lambda u$ with $\lambda>0$. Then $Gu=Fu-Fu-PFu=-\lambda u$, and $G$ has a core state at negative energy. For Hermitian $F$ and a finite-dimensional core, a positive expectation value anywhere in the core guarantees such a $u$: the highest eigenvector of $PFP$ restricted to the core.

The restriction on $E$ is needed as well. In one dimension, $P=1$ and $F=-1$ give $G=1$: the core level has moved from $-1$ to $+1$, where it is still an eigenstate of $G$.

## F is negative definite on the core, and E may be zero

If every nonzero core state has a strictly negative expectation value, the threshold $E=0$ can be included. For $E\le0$ and $P\psi\ne0$, the core-energy identity would make the negative number $\operatorname{Re}\langle P\psi,FP\psi\rangle$ equal to $-E\|P\psi\|^2\ge0$, a contradiction.

```lean
/-- If `F` is negative definite on the range of the orthogonal projector `P`, every solution of
`G ψ = E ψ` with `E ≤ 0` has no core component. -/
theorem core_free_of_negative_definite {F P : V →ₗ[ℂ] V} (hP : P.IsSymmetric)
    (hPP : ∀ x, P (P x) = P x) (hneg : ∀ x, P x ≠ 0 → (⟪P x, F (P x)⟫_ℂ).re < 0)
    {E : ℝ} (hE : E ≤ 0) {ψ : V} (h : huzinaga F P ψ = (E : ℂ) • ψ) : P ψ = 0 := by
  by_contra h0
  have h1 := hneg ψ h0
  rw [core_energy hP hPP h, Complex.ofReal_re] at h1
  linarith [mul_nonneg (neg_nonneg.2 hE) (sq_nonneg ‖P ψ‖)]
```

The proof assumes `P ψ ≠ 0` by `by_contra`, and `linarith` finds the clash of signs. Non-positivity alone is too weak at $E=0$: with $P=1$ and $F=0$ in one dimension, $G=0$ and every core state has eigenvalue zero.

## Orthonormal orbitals span the core

In an atomic or molecular calculation the core is usually given by a finite list of orbitals $c_a$. The hypotheses `hc` and `hspan` say that they are orthonormal and that their span is the range of $P$.

Each $c_a$ lies in the range, so $Pc_a=c_a$. Write $Px=\sum_a l_a c_a$. Orthonormality and the symmetry of $P$ then give

$$l_a=\langle c_a,Px\rangle=\langle Pc_a,x\rangle=\langle c_a,x\rangle,
\qquad Px=\sum_a\langle c_a,x\rangle c_a .$$

```lean
/-- An orthogonal projector whose range is spanned by finitely many orthonormal orbitals `c a`
acts as `P x = ∑ ⟨c a, x⟩ c a`. -/
theorem projector_expansion {ι : Type*} [Fintype ι] {P : V →ₗ[ℂ] V} (hP : P.IsSymmetric)
    (hPP : ∀ x, P (P x) = P x) {c : ι → V} (hc : Orthonormal ℂ c)
    (hspan : LinearMap.range P = Submodule.span ℂ (Set.range c)) (x : V) :
    P x = ∑ a, ⟪c a, x⟫_ℂ • c a := by
  have hfix : ∀ a, P (c a) = c a := by
    intro a
    have hm : c a ∈ LinearMap.range P := by
      rw [hspan]
      exact Submodule.subset_span ⟨a, rfl⟩
    obtain ⟨y, hy⟩ := hm
    rw [← hy, hPP]
  have hx : P x ∈ Submodule.span ℂ (Set.range c) := by
    rw [← hspan]
    exact ⟨x, rfl⟩
  obtain ⟨l, hl⟩ := (Submodule.mem_span_range_iff_exists_fun ℂ).1 hx
  have hla : ∀ a, l a = ⟪c a, x⟫_ℂ := by
    intro a
    have h1 := hc.inner_right_fintype l a
    rw [hl, ← hP (c a) x, hfix] at h1
    exact h1.symm
  rw [← hl]
  exact Finset.sum_congr rfl fun a _ => by rw [hla]
```

In the proof, `hfix` is $Pc_a=c_a$, the coefficients `l` come from membership in the span, and `hla` identifies them. An empty list is allowed and gives $P=0$.

Without normalisation the formula fails: for $P=1$ in one dimension and $c=\tfrac12$, the sum is $x/4$. If the orbitals span only part of the core, the sum misses the rest.

## The core orbitals are eigenvectors of a Hermitian F

So far the core could be any subspace with the right sign of $F$, for example one taken from a different calculation. Now let $F$ be Hermitian (`hF`) and let $Fc_a=E_ac_a$ (`hE`), so that the core orbitals are eigenstates of the same Fock operator. The expansion of $P$ gives

$$FPx=\sum_aE_a\langle c_a,x\rangle c_a,$$

$$PFx=\sum_a\langle c_a,Fx\rangle c_a=\sum_a\langle Fc_a,x\rangle c_a=\sum_aE_a\langle c_a,x\rangle c_a .$$

Subtracting both from $Fx$ yields

$$Gx=Fx-2\sum_aE_a\langle c_a,x\rangle c_a .$$

Each core level is thereby moved from $E_a$ to $-E_a$.

```lean
/-- If finitely many orthonormal eigenvectors `c a` of the Hermitian `F`, with energies `E a`,
span the range of the orthogonal projector `P`, then `G = F - 2 ∑ E a |c a⟩⟨c a|`. -/
theorem huzinaga_level_shift {ι : Type*} [Fintype ι] {F P : V →ₗ[ℂ] V}
    (hF : F.IsSymmetric) (hP : P.IsSymmetric) (hPP : ∀ x, P (P x) = P x)
    {c : ι → V} (hc : Orthonormal ℂ c)
    (hspan : LinearMap.range P = Submodule.span ℂ (Set.range c))
    {E : ι → ℝ} (hE : ∀ a, F (c a) = (E a : ℂ) • c a) (x : V) :
    huzinaga F P x = F x - (2 : ℂ) • ∑ a, ((E a : ℂ) * ⟪c a, x⟫_ℂ) • c a := by
  have hFP : F (P x) = ∑ a, ((E a : ℂ) * ⟪c a, x⟫_ℂ) • c a := by
    rw [projector_expansion hP hPP hc hspan x, map_sum]
    exact Finset.sum_congr rfl fun a _ => by rw [map_smul, hE, smul_smul, mul_comm]
  have hPF : P (F x) = ∑ a, ((E a : ℂ) * ⟪c a, x⟫_ℂ) • c a := by
    rw [projector_expansion hP hPP hc hspan (F x)]
    exact Finset.sum_congr rfl fun a _ => by
      rw [← hF (c a) x, hE, inner_smul_left, Complex.conj_ofReal]
  simp only [huzinaga, LinearMap.sub_apply, LinearMap.comp_apply]
  rw [hFP, hPF]
  module
```

The two sums are `hFP` and `hPF`. Hermiticity enters only in the second, and `module` combines them. No sign of $E_a$ is assumed.

Both hypotheses matter. For

$$F=\begin{pmatrix}-1&2\\0&-1\end{pmatrix}$$

and $c=(1,0)^{\mathsf T}$, the orbital is an eigenvector but $F$ is not Hermitian. On $(0,1)^{\mathsf T}$, $G$ gives $(0,-1)^{\mathsf T}$, while the level-shift formula gives $(2,-1)^{\mathsf T}$. If the orbital is not an eigenvector, $F$ can couple it to the valence space. A shift of that orbital alone leaves the coupling in place, whereas $G$ removes it.

## A single core energy is non-positive

In the level-shift form the sign condition can be applied to one orbital at a time. Let $\psi$ satisfy

$$F\psi-2\sum_bE_b\langle c_b,\psi\rangle c_b=\varepsilon\psi,\qquad \varepsilon<0 .$$

Taking the inner product with $c_a$, and using $\langle c_a,F\psi\rangle=E_a\langle c_a,\psi\rangle$, gives

$$E_a\langle c_a,\psi\rangle-2E_a\langle c_a,\psi\rangle=\varepsilon\langle c_a,\psi\rangle,
\qquad (E_a+\varepsilon)\langle c_a,\psi\rangle=0 .$$

If $E_a\le0$, the first factor is negative, so $\langle c_a,\psi\rangle=0$. Other orbitals in the list may have positive energies.

```lean
/-- Let `c a` be orthonormal eigenvectors of the Hermitian `F` with energies `E a`. An eigenvector
of `F - 2 ∑ E a |c a⟩⟨c a|` with negative eigenvalue is orthogonal to each `c a` with
`E a ≤ 0`. -/
theorem orthogonal_to_core_orbital {ι : Type*} [Fintype ι] {F : V →ₗ[ℂ] V}
    (hF : F.IsSymmetric) {c : ι → V} (hc : Orthonormal ℂ c)
    {E : ι → ℝ} (hE : ∀ a, F (c a) = (E a : ℂ) • c a) {ε : ℝ} (hε : ε < 0) {ψ : V}
    (h : F ψ - (2 : ℂ) • ∑ a, ((E a : ℂ) * ⟪c a, ψ⟫_ℂ) • c a = (ε : ℂ) • ψ)
    {a : ι} (ha : E a ≤ 0) : ⟪c a, ψ⟫_ℂ = 0 := by
  have h1 := congrArg (fun y => ⟪c a, y⟫_ℂ) h
  simp only [inner_sub_right] at h1
  rw [inner_smul_right, inner_smul_right,
    hc.inner_right_fintype (fun a => (E a : ℂ) * ⟪c a, ψ⟫_ℂ) a,
    ← hF (c a) ψ, hE, inner_smul_left, Complex.conj_ofReal] at h1
  -- the level of c a is reflected from E a to -E a
  have h2 : ((E a + ε : ℝ) : ℂ) * ⟪c a, ψ⟫_ℂ = 0 := by
    push_cast
    linear_combination -h1
  exact (mul_eq_zero.1 h2).resolve_left
    (Complex.ofReal_ne_zero.2 (by linarith : E a + ε < 0).ne)
```

Orthonormality picks one term out of the sum, Hermiticity moves $F$ onto $c_a$, and `h2` is the factorised equation. $P$ does not appear in this theorem.

The argument needs only $E_a\ne-\varepsilon$, which the two signs ensure. If $E_a=-\varepsilon$, then $c_a$ is itself an eigenvector with eigenvalue $\varepsilon$. Hermiticity is needed too: for the non-Hermitian matrix above, the shifted operator has the eigenvector $(-1,1)^{\mathsf T}$ with eigenvalue $-1$, and this vector is not orthogonal to $c$.

## A two-level model with core–valence coupling

The conditions for a core-free eigenvector can be met even when $F$ mixes core and valence. Take

$$F=\begin{pmatrix}-2&1\\1&-1\end{pmatrix},\qquad P=\begin{pmatrix}1&0\\0&0\end{pmatrix}.$$

```lean
/-- A two-level operator with diagonal energies `-2` and `-1` and coupling `1`. -/
def modelFock : EuclideanSpace ℂ (Fin 2) →ₗ[ℂ] EuclideanSpace ℂ (Fin 2) where
  toFun x := !₂[-2 * x 0 + x 1, x 0 - x 1]
  map_add' x y := by ext i; fin_cases i <;> simp <;> ring
  map_smul' r x := by ext i; fin_cases i <;> simp <;> ring

/-- The projector onto the first level of the two-level model. -/
def modelCore : EuclideanSpace ℂ (Fin 2) →ₗ[ℂ] EuclideanSpace ℂ (Fin 2) where
  toFun x := !₂[x 0, 0]
  map_add' x y := by ext i; fin_cases i <;> simp
  map_smul' r x := by ext i; fin_cases i <;> simp
```

The off-diagonal entries keep $F$ and $P$ from commuting. On the core, $\langle Px,FPx\rangle=-2|x_0|^2$, which is negative unless $Px=0$. For the valence state $e_1=(0,1)^{\mathsf T}$, with components numbered from zero as in Lean, $Pe_1=0$ and

$$Ge_1=Fe_1-PFe_1=\begin{pmatrix}1\\-1\end{pmatrix}-\begin{pmatrix}1\\0\end{pmatrix}=-e_1 .$$

```lean
/-- In the two-level model `F` is Hermitian, `P` is an orthogonal projector, `F` is negative
definite on the range of `P`, and the second level is an eigenvector of `G` with
eigenvalue `-1`. -/
theorem core_free_witness :
    modelFock.IsSymmetric ∧ modelCore.IsSymmetric ∧
    (∀ x, modelCore (modelCore x) = modelCore x) ∧
    (∀ x, modelCore x ≠ 0 → (⟪modelCore x, modelFock (modelCore x)⟫_ℂ).re < 0) ∧
    huzinaga modelFock modelCore !₂[0, 1] = ((-1 : ℝ) : ℂ) • !₂[0, 1] := by
  refine ⟨?_, ?_, ?_, ?_, ?_⟩
  · intro x y
    have h2 : (starRingEnd ℂ) (2 : ℂ) = 2 := by apply Complex.ext <;> simp
    simp [modelFock, PiLp.inner_apply, Fin.sum_univ_two]
    linear_combination (-(y 0 * (starRingEnd ℂ) (x 0))) * h2
  · intro x y
    simp [modelCore, PiLp.inner_apply, Fin.sum_univ_two]
  · intro x
    ext i
    fin_cases i <;> simp [modelCore]
  · intro x hx
    have hx0 : x 0 ≠ 0 := fun h => hx (by
      ext i
      fin_cases i <;> simp [modelCore, h])
    have key : (⟪modelCore x, modelFock (modelCore x)⟫_ℂ).re
        = -2 * ((x 0).re * (x 0).re + (x 0).im * (x 0).im) := by
      simp [modelFock, modelCore, PiLp.inner_apply, Fin.sum_univ_two]
      ring
    have hpos := Complex.normSq_pos.2 hx0
    rw [Complex.normSq_apply] at hpos
    rw [key]
    linarith
  · ext i
    fin_cases i <;> simp [huzinaga, modelFock, modelCore]

end

end CoreProjectedFock
```

The five parts of the statement are the symmetry of $F$, the symmetry and idempotence of $P$, negative definiteness on the core, and this eigenvalue equation. The proof checks them by components; in the fourth part, `key` is the expectation value $-2|x_0|^2$ written with real and imaginary parts.

```lean
#print axioms CoreProjectedFock.negative_eigenvector_iff
-- 'CoreProjectedFock.negative_eigenvector_iff' depends on axioms: [propext, Classical.choice, Quot.sound]
#print axioms CoreProjectedFock.core_free_of_negative_definite
-- 'CoreProjectedFock.core_free_of_negative_definite' depends on axioms: [propext, Classical.choice, Quot.sound]
#print axioms CoreProjectedFock.huzinaga_level_shift
-- 'CoreProjectedFock.huzinaga_level_shift' depends on axioms: [propext, Classical.choice, Quot.sound]
#print axioms CoreProjectedFock.orthogonal_to_core_orbital
-- 'CoreProjectedFock.orthogonal_to_core_orbital' depends on axioms: [propext, Classical.choice, Quot.sound]
```
